import Mathlib

/-!
# Solvation energies of a point charge and a point dipole in a spherical cavity

A point charge q or point dipole p (along the z axis) sits at the centre of a spherical cavity of radius a and unit permittivity, inside an isotropic dielectric of permittivity ε. Gaussian units are used, and x = 1/ε. The source, with charge density ρ, has vacuum potential V; the dielectric adds a reaction potential W. The solvation energy is ½∫ρW d³r.

For multipole degree l, wl is the signed surface ratio W/V, taken from the polarizable continuum model as wl = −(l+1)(1−x)/(l+1+lx). Inside, W varies with distance r from the centre as r^l; V and the total exterior potential vary as r^(−(l+1)). On the surface, V = q/a for the charge and V = p cos θ/a² for the dipole; z = r cos θ. Af = q²(1−x)/(2a) and Bf = p²(1−x)/(a³(2+x)) are the negatives of the charge and dipole solvation energies.
-/

open Real

namespace SolvationEnergiesOfAPointCharge

/-- For l > 0, the coefficient wl satisfies −(l+1) + l·wl = −(l+1)(1+wl)/x. This is continuity of the normal displacement at the cavity surface for degree l, with the interior side on the left. -/
theorem reaction_coefficient_satisfies_displacement_continuity (x l wl : ℝ) (hx : 0 < x) (hl : 0 < l)
    (ewl : wl = (-(l + 1)) * (1 - x) / (l + 1 + l * x)) :
    (-(l + 1)) + l * wl = (-(l + 1)) * (1 + wl) / x := by
  subst ewl
  field_simp
  ring

/-- Half the charge q times its reaction potential, which is q/a times the l = 0 coefficient, equals −Af = −q²(1−x)/(2a). -/
theorem point_charge_solvation_energy (x a q Af : ℝ) (hx : 0 < x) (ha : 0 < a) (hq : 0 < q) (hne : 0 + 1 + 0 * x ≠ 0)
    (eAf : Af = q ^ 2 * (1 - x) / (2 * a)) :
    q * ((-(0 + 1)) * (1 - x) / (0 + 1 + 0 * x)) * q / (2 * a) = -Af := by
  subst eAf
  ring

/-- Half the dipole moment p times the z derivative of its reaction potential, which is pz/a³ times the l = 1 coefficient, equals −Bf = −p²(1−x)/(a³(2+x)) at any z > 0. -/
theorem point_dipole_solvation_energy (x a p z Bf : ℝ) (hx : 0 < x) (ha : 0 < a) (hp : 0 < p) (hz : 0 < z)
    (eBf : Bf = p ^ 2 * (1 - x) / (a ^ 3 * (2 + x))) :
    p * deriv (fun z ↦ (-(1 + 1)) * (1 - x) / (1 + 1 + 1 * x) * p * z / a ^ 3) z / 2 = -Bf := by
  subst eBf
  have hder : HasDerivAt (fun z ↦ (-(1 + 1)) * (1 - x) / (1 + 1 + 1 * x) * p * z / a ^ 3) _ z :=
    ((hasDerivAt_id' _).const_mul ((-(1 + 1)) * (1 - x) / (1 + 1 + 1 * x) * p)).div_const (a ^ 3)
  rw [hder.deriv]
  field_simp
  ring

/-- For nonzero Bf, the ratio 8p²Af³/(q⁶Bf) equals 2 − 3x + x³, which does not depend on the cavity radius. -/
theorem energy_ratio_independent_of_radius (x a q p Af Bf : ℝ) (hx : 0 < x) (ha : 0 < a) (hq : 0 < q) (hp : 0 < p)
    (hne : q ^ 6 * Bf ≠ 0) (eAf : Af = q ^ 2 * (1 - x) / (2 * a))
    (eBf : Bf = p ^ 2 * (1 - x) / (a ^ 3 * (2 + x))) :
    8 * p ^ 2 * Af ^ 3 / (q ^ 6 * Bf) = 2 - 3 * x + x ^ 3 := by
  subst eBf eAf
  field_simp
  ring

/-- The product (1−x)²(2+x) expands to 2 − 3x + x³, the polynomial that gives the energy ratio. -/
theorem energy_ratio_factored_form (x : ℝ) (hx : 0 < x) :
    (1 - x) ^ 2 * (2 + x) = 2 - 3 * x + x ^ 3 := by
  ring

/-- The derivative of the energy ratio (1−x)²(2+x) with respect to the inverse permittivity x is −3(1−x²). -/
theorem energy_ratio_derivative_in_inverse_permittivity (x : ℝ) (hx : 0 < x) :
    deriv (fun x ↦ (1 - x) ^ 2 * (2 + x)) x = (-3) * (1 - x ^ 2) := by
  have hder : HasDerivAt (fun x ↦ (1 - x) ^ 2 * (2 + x)) _ x :=
    (((hasDerivAt_id' _).const_sub 1).fun_pow 2).fun_mul ((hasDerivAt_id' _).const_add 2)
  rw [hder.deriv]
  ring

end SolvationEnergiesOfAPointCharge
